import Mathlib

/-!
# Heat transport through a harmonic phonon bridge: noise kernel and linear response

Two harmonic reservoirs, left and right, exchange heat through one linearly coupled vibrational mode of frequency Ω. At frequency ω, en is the phonon energy ħω, gL and gR are the reservoirs' coupling spectral functions, and nl and nr their Bose occupations. With heat-counting field λ, emission into the reservoirs is described by a(λ) = gL(1 + nl)exp(−iλ·en) + gR(1 + nr), and absorption by b(λ) = gL·nl·exp(iλ·en) + gR·nr. KK is the reservoirs' noise kernel, gL(1 + 2nl) + gR(1 + 2nr).

The inverse temperatures 1/(k_B T) are bL and bR, and nRb = 1/(exp(bR·en) − 1) is the right occupation. Dd is ω² − Ω² minus the reservoir-induced shifts of Ω². The transmission is tau0 = 4·gL·gR/(Dd² + (gL + gR)²). The heat current is taken to be the integral of the spectral current en·tau0·(nl − nr) over ω > 0 with measure dω/2π.
-/

open Real

namespace HeatTransportThroughAHarmonicPhonon

/-- At zero counting field, the emission and absorption terms add up to the noise kernel: a(0) + b(0) = gL(1 + 2nl) + gR(1 + 2nr). -/
theorem emission_plus_absorption_at_zero_counting_field_eq_noise_kernel (gL gR en nl nr KK : ℝ) (hgL : 0 < gL) (hgR : 0 < gR) (hen : 0 < en) (hnl : 0 < nl)
    (hnr : 0 < nr) (eKK : KK = gL * (1 + 2 * nl) + gR * (1 + 2 * nr)) :
    gL * (1 + nl) * exp ((-0) * en) + gR * (1 + nr) + (gL * nl * exp (0 * en) + gR * nr) = KK := by
  subst eKK
  simp
  ring

/-- At a fixed frequency with Dd > 0, minus the derivative of the spectral heat current with respect to the left inverse temperature bL, taken at equilibrium bL = bR, equals en²·tau0·nRb·(1 + nRb). -/
theorem linear_response_of_spectral_heat_current (gL gR Dd en bR nRb tau0 : ℝ) (hgL : 0 < gL) (hgR : 0 < gR) (hDd : 0 < Dd) (hen : 0 < en)
    (hbR : 0 < bR) (hne : exp (bR * en) - 1 ≠ 0) (enRb : nRb = 1 / (exp (bR * en) - 1))
    (etau0 : tau0 = 4 * gL * gR / (Dd ^ 2 + (gL + gR) ^ 2)) :
    -deriv (fun bL ↦ en * (4 * gL * gR / (Dd ^ 2 + (gL + gR) ^ 2)) * (1 / (exp (bL * en) - 1) - 1 / (exp (bR * en) - 1))) bR = en ^ 2 * tau0 * nRb * (1 + nRb) := by
  subst etau0 enRb
  have hder : HasDerivAt (fun bL ↦ en * (4 * gL * gR / (Dd ^ 2 + (gL + gR) ^ 2)) * (1 / (exp (bL * en) - 1) - 1 / (exp (bR * en) - 1))) _ bR :=
    (((hasDerivAt_const _ 1).fun_div (((hasDerivAt_id' _).mul_const en).exp.sub_const 1) (by positivity)).sub_const (1 / (exp (bR * en) - 1))).const_mul (en * (4 * gL * gR / (Dd ^ 2 + (gL + gR) ^ 2)))
  rw [hder.deriv]
  grind

end HeatTransportThroughAHarmonicPhonon
